import Mathlib

/-!
# Arrhenius slope of a polysilicon string with Gaussian grain-boundary barriers

A polysilicon string contains grain boundaries in series, all at temperature T. Each boundary has a resistance proportional to exp(βE), where E is its barrier energy and β = 1/(k_B T). The prefactor and the barriers do not depend on temperature. The barriers are drawn independently from a Gaussian density with mean mu and standard deviation sg. In the average of exp(lam·E) over this density, x is the barrier energy as integration variable and lam is the constant that multiplies it. The logarithm of the mean string resistance is a temperature-independent constant plus β·mu + β²·sg²/2. The symbols b1 and b2 are two different values of β.
-/

open Real

namespace ArrheniusSlopeOfAPolysiliconString

/-- The exponent in the Gaussian average of exp(lam·E) equals a part independent of the barrier energy x plus the exponent of a Gaussian of the same width centred at mu + lam·sg². -/
theorem exponent_of_barrier_average_complete_square (x lam mu sg : ℝ) (hlam : 0 < lam) (hmu : 0 < mu) (hsg : 0 < sg) :
    lam * x - (x - mu) ^ 2 / (2 * sg ^ 2) = lam * mu + lam ^ 2 * sg ^ 2 / 2 - (x - mu - lam * sg ^ 2) ^ 2 / (2 * sg ^ 2) := by
  field_simp
  ring

/-- Between b1 and b2, the slope of the logarithm of the mean resistance against β is the mean barrier plus the barrier variance times the midpoint of b1 and b2. -/
theorem arrhenius_chord_slope_eq_mean_barrier_add_disorder_term (mu sg b1 b2 : ℝ) (hmu : 0 < mu) (hsg : 0 < sg) (hb1 : 0 < b1) (hb2 : 0 < b2)
    (hne : b1 - b2 ≠ 0) :
    (b1 * mu + b1 ^ 2 * sg ^ 2 / 2 - b2 * mu - b2 ^ 2 * sg ^ 2 / 2) / (b1 - b2) = mu + sg ^ 2 * (b1 + b2) / 2 := by
  field_simp
  ring

end ArrheniusSlopeOfAPolysiliconString
